import Mathlib

/-!
# Closed solutions of the direct-impact, defect-stimulated rate law for amorphisation by ions

A thin layer of an ion-implanted crystal has amorphous fraction f after the fluence P (ions received per unit area). Crystalline material is amorphised by direct impacts, with cross section a, and by events stimulated by amorphous material already present, with cross section b·f. Both a and b are positive constants, and nothing recrystallises. The model's rate law is df/dP = (a + b·f)(1 − f).

With E = exp((a + b)·P), separation of variables gives two closed forms. For a layer that starts crystalline, fs = 1 − (a + b)/(b + a·E) is the amorphous fraction at fluence P. For a layer that starts with crystalline fraction g (one minus its initial amorphous fraction), cg = 1/(E/g − (b/(a + b))·(E − 1)) is the crystalline fraction 1 − f at fluence P.
-/

open Real

namespace ClosedSolutionsOfTheDirectImpact

/-- For positive cross sections a and b, the closed-form amorphous fraction fs of an initially crystalline layer satisfies the rate law at every positive fluence P: its derivative with respect to P is (a + b·fs)(1 − fs). -/
theorem amorphous_fraction_satisfies_rate_law (a b P fs : ℝ) (ha : 0 < a) (hb : 0 < b) (hP : 0 < P)
    (efs : fs = 1 - (a + b) / (b + a * exp ((a + b) * P))) :
    deriv (fun P ↦ 1 - (a + b) / (b + a * exp ((a + b) * P))) P = (a + b * fs) * (1 - fs) := by
  subst efs
  have hder : HasDerivAt (fun P ↦ 1 - (a + b) / (b + a * exp ((a + b) * P))) _ P :=
    ((hasDerivAt_const _ (a + b)).fun_div ((((hasDerivAt_id' _).const_mul (a + b)).exp.const_mul a).const_add b) (by positivity)).const_sub 1
  rw [hder.deriv]
  field_simp
  ring

/-- For positive a, b and initial crystalline fraction g, at every positive fluence P where its denominator is nonzero, the closed-form crystalline fraction cg has derivative −(a + b)·cg + b·cg² with respect to P. This is the rate law written for the crystalline fraction. -/
theorem predamaged_crystalline_fraction_satisfies_rate_law (a b P g cg : ℝ) (ha : 0 < a) (hb : 0 < b) (hP : 0 < P) (hg : 0 < g)
    (hne : exp ((a + b) * P) / g - b / (a + b) * (exp ((a + b) * P) - 1) ≠ 0)
    (ecg : cg = 1 / (exp ((a + b) * P) / g - b / (a + b) * (exp ((a + b) * P) - 1))) :
    deriv (fun P ↦ 1 / (exp ((a + b) * P) / g - b / (a + b) * (exp ((a + b) * P) - 1))) P = (-(a + b)) * cg + b * cg ^ 2 := by
  subst ecg
  have hder : HasDerivAt (fun P ↦ 1 / (exp ((a + b) * P) / g - b / (a + b) * (exp ((a + b) * P) - 1))) _ P :=
    (hasDerivAt_const _ 1).fun_div ((((hasDerivAt_id' _).const_mul (a + b)).exp.div_const g).fun_sub ((((hasDerivAt_id' _).const_mul (a + b)).exp.sub_const 1).const_mul (b / (a + b)))) hne
  rw [hder.deriv]
  field_simp
  ring

end ClosedSolutionsOfTheDirectImpact
